import Mathlib

/-!
# The Marcus barrier for an atom hopping between unequal sites

An atom hops from site A to site B, moving classically on the lower of two uncoupled surfaces V_A = ½uᵀKu and V_B = de + ½(u−b)ᵀK(u−b). In two coordinates, u = (u1, u2) is the displacement, b = (b1, b2) locates B's minimum, and the positive-definite stiffness matrix has K₁₁ = p0, K₂₂ = q0, K₁₂ = K₂₁ = r0. Here de is B's site energy minus A's, L = ½bᵀKb the reorganisation energy, and e0 = L/4 the barrier at de = 0. For |de| < L, the surfaces cross at the fraction x = (1+de/L)/2 of the line from A to B, and the Marcus barrier is e0(1+de/(4e0))². In thermal equilibrium on V_A, with bt = 1/(k_B·T), the energy gap X = V_B − V_A is Gaussian with mean y and standard deviation sg.
-/

open Real

namespace TheMarcusBarrierForAnAtom

/-- In two coordinates, the elastic energy ½(u−b)ᵀK(u−b) of surface B minus the elastic energy ½uᵀKu of surface A equals ½bᵀKb − bᵀKu, a constant plus a term linear in the displacements. -/
theorem energy_gap_linear_in_displacements (r0 u1 u2 p0 q0 b1 b2 : ℝ) (hp0 : 0 < p0) (hq0 : 0 < q0) (hb1 : 0 < b1) (hb2 : 0 < b2) :
    (p0 * (u1 - b1) ^ 2 + 2 * r0 * (u1 - b1) * (u2 - b2) + q0 * (u2 - b2) ^ 2) / 2 - (p0 * u1 ^ 2 + 2 * r0 * u1 * u2 + q0 * u2 ^ 2) / 2 = (p0 * b1 ^ 2 + 2 * r0 * b1 * b2 + q0 * b2 ^ 2) / 2 - (p0 * b1 + r0 * b2) * u1 - (r0 * b1 + q0 * b2) * u2 := by
  ring

/-- At the crossing position x = (1 + de/L)/2, the energy de + L(1 − x)² of surface B equals (L + de)²/(4L), the Marcus barrier. -/
theorem energy_of_surface_b_at_crossing (de L : ℝ) (hL : 0 < L) :
    de + L * (1 - (1 + de / L) / 2) ^ 2 = (L + de) ^ 2 / (4 * L) := by
  field_simp
  ring

/-- At fixed intrinsic barrier e0, the derivative of the Marcus barrier with respect to the site-energy difference de (the Brønsted slope) equals the crossing position x = (1 + de/(4e0))/2. -/
theorem bronsted_slope_eq_crossing_position (de e0 : ℝ) (he0 : 0 < e0) :
    deriv (fun de ↦ e0 * (1 + de / (4 * e0)) ^ 2) de = (1 + de / (4 * e0)) / 2 := by
  have hder : HasDerivAt (fun de ↦ e0 * (1 + de / (4 * e0)) ^ 2) _ de :=
    ((((hasDerivAt_id' _).div_const (4 * e0)).const_add 1).fun_pow 2).const_mul e0
  rw [hder.deriv]
  grind

/-- Subtracting bt·X from the exponent of the Gaussian gap distribution gives a Gaussian exponent of the same width centred at y − bt·sg², plus the constant −bt·y + bt²·sg²/2. -/
theorem reweighted_gaussian_gap_exponent_completed_square (y X sg bt : ℝ) (hsg : 0 < sg) (hbt : 0 < bt) :
    (-(X - y) ^ 2) / (2 * sg ^ 2) - bt * X = (-(X - y + bt * sg ^ 2) ^ 2) / (2 * sg ^ 2) - bt * y + bt ^ 2 * sg ^ 2 / 2 := by
  field_simp
  ring

/-- Adding the gap X to the free-energy parabola (X − de − L)²/(4L) of state A gives de + (X − de + L)²/(4L), a parabola of the same curvature with minimum value de at X = de − L. -/
theorem free_energy_parabola_plus_gap_is_shifted_parabola (de X L : ℝ) (hL : 0 < L) :
    (X - de - L) ^ 2 / (4 * L) + X = de + (X - de + L) ^ 2 / (4 * L) := by
  field_simp
  ring

/-- The Marcus barrier, written as 4·e0·x² with x = (1 + de/(4e0))/2, equals the linear rule e0 + de/2 plus the term de²/(16e0). -/
theorem marcus_barrier_eq_linear_rule_plus_quadratic_term (de e0 : ℝ) (he0 : 0 < e0) :
    4 * e0 * ((1 + de / (4 * e0)) / 2) ^ 2 = e0 + de / 2 + de ^ 2 / (16 * e0) := by
  field_simp
  ring

/-- At fixed site-energy difference de, the derivative of the Marcus barrier with respect to the intrinsic barrier e0 equals 4x(1 − x), where x = (1 + de/(4e0))/2. -/
theorem marcus_barrier_deriv_wrt_intrinsic_barrier (de e0 : ℝ) (he0 : 0 < e0) :
    deriv (fun e0 ↦ e0 * (1 + de / (4 * e0)) ^ 2) e0 = 4 * ((1 + de / (4 * e0)) / 2) * (1 - (1 + de / (4 * e0)) / 2) := by
  have hder : HasDerivAt (fun e0 ↦ e0 * (1 + de / (4 * e0)) ^ 2) _ e0 :=
    (hasDerivAt_id' _).fun_mul ((((hasDerivAt_const _ de).fun_div ((hasDerivAt_id' _).const_mul 4) (by positivity)).const_add 1).fun_pow 2)
  rw [hder.deriv]
  grind

end TheMarcusBarrierForAnAtom
